import Mathlib

/-!
# Energy costs of removing atoms from a crystal's top layer in a nearest-neighbour bond model

Atoms occupy a rigid lattice of equivalent layers. Each nearest-neighbour bond contributes energy −w, so removing an atom costs w per neighbour present. A bulk atom has zp bonds within its layer, zd downward and zd upward. The bulk coordination is therefore Z_b = zp + 2·zd, the cohesive energy per atom is E_coh = Z_b·w/2, and an atom in a complete top layer has coordination Z_s = zp + zd.

A set of nat atoms is removed from the top layer while the lower layers stay intact. Here bp counts their in-layer bonds to atoms that stay, and bm counts their in-layer bonds missing from the start. Bond counting, taken as a premise, gives (nat·zp − bp − bm)/2 bonds joining these atoms to one another. The theorems are algebraic identities with all variables real and positive.
-/

open Real

namespace EnergyCostsOfRemovingAtomsFrom

/-- The cost of breaking the downward bonds of the nat removed atoms, the bonds among them and their in-layer bonds to atoms that stay equals nat·E_coh + w·(bp − bm)/2. -/
theorem total_removal_cost_eq_cohesive_plus_rim_term (zp zd nat bp bm w : ℝ) (hzp : 0 < zp) (hzd : 0 < zd) (hnat : 0 < nat) (hbp : 0 < bp)
    (hbm : 0 < bm) (hw : 0 < w) :
    w * (nat * zd + (nat * zp - bp - bm) / 2 + bp) = nat * (zp + 2 * zd) * w / 2 + w * (bp - bm) / 2 := by
  ring

/-- The cost of removing the first atom of a complete layer, written as 2·E_coh·Z_s/Z_b, equals E_coh + zp·w/2. -/
theorem first_atom_cost_eq_cohesive_plus_half_in_layer_bonds (zp zd w : ℝ) (hzp : 0 < zp) (hzd : 0 < zd) (hw : 0 < w) :
    2 * ((zp + 2 * zd) * w / 2) * (zp + zd) / (zp + 2 * zd) = (zp + 2 * zd) * w / 2 + zp * w / 2 := by
  field_simp
  ring

/-- The cost zd·w of removing the last atom of a layer, which has only its downward bonds, equals E_coh − zp·w/2. -/
theorem last_atom_cost_eq_cohesive_minus_half_in_layer_bonds (zp zd w : ℝ) (hzp : 0 < zp) (hzd : 0 < zd) (hw : 0 < w) :
    zd * w = (zp + 2 * zd) * w / 2 - zp * w / 2 := by
  ring

end EnergyCostsOfRemovingAtomsFrom
